import Mathlib

/-!
# Copper permeation through a barrier film with columnar grains

Copper diffuses through an initially clean film of thickness L. The film consists of square columns of pitch dg, separated by grain-boundary slabs of width dl that run straight through it. The boundaries fill the fraction g of the cross-section. At each depth the boundary concentration is sg times the lattice concentration c, with sg constant. Dl and Dg are the lattice and boundary diffusivities. A slice at depth x holds St·c atoms per volume, with St = 1 − g + g·sg, and carries the flux −Kp ∂c/∂x, with Kp = (1 − g)·Dl + g·sg·Dg. The lattice concentration is held at C0 on the entrance face and at zero on the exit face. The time t counts from the start of the exposure, and the dose is the number of copper atoms per area that have left the film.
-/

open Real

namespace CopperPermeationThroughABarrierFilm

/-- The boundary fraction of the cross-section, 1 − (1 − dl/dg)², equals 2·dl/dg − (dl/dg)². -/
theorem boundary_area_fraction_expanded (dl dg g : ℝ) (hdl : 0 < dl) (hdg : 0 < dg) (eg : g = 1 - (1 - dl / dg) ^ 2) :
    g = 2 * dl / dg - (dl / dg) ^ 2 := by
  subst eg
  ring

/-- The derivative of the flux coefficient Kp with respect to the boundary width dl, taken at dl = 0, is 2·(sg·Dg − Dl)/dg. -/
theorem deriv_flux_coefficient_at_zero_boundary_width (dg sg Dl Dg : ℝ) (hdg : 0 < dg) (hsg : 0 < sg) (hDl : 0 < Dl) (hDg : 0 < Dg) :
    deriv (fun dl ↦ (1 - (1 - (1 - dl / dg) ^ 2)) * Dl + (1 - (1 - dl / dg) ^ 2) * sg * Dg) 0 = 2 * (sg * Dg - Dl) / dg := by
  have hder : HasDerivAt (fun dl ↦ (1 - (1 - (1 - dl / dg) ^ 2)) * Dl + (1 - (1 - dl / dg) ^ 2) * sg * Dg) _ 0 :=
    (((((((hasDerivAt_id' _).div_const dg).const_sub 1).fun_pow 2).const_sub 1).const_sub 1).mul_const Dl).fun_add (((((((hasDerivAt_id' _).div_const dg).const_sub 1).fun_pow 2).const_sub 1).mul_const sg).mul_const Dg)
  rw [hder.deriv]
  ring

/-- The long-time dose line of a uniform slab, taken with diffusivity Kp/St and entrance concentration St·C0, equals the line of slope Kp·C0/L that cuts the time axis at St·L²/(6·Kp). -/
theorem dose_asymptote_with_grain_boundaries (L C0 t dl dg sg Dl Dg g Kp St : ℝ) (hL : 0 < L) (hC0 : 0 < C0) (ht : 0 < t)
    (hdl : 0 < dl) (hdg : 0 < dg) (hsg : 0 < sg) (hDl : 0 < Dl) (hDg : 0 < Dg) (hne : St ≠ 0)
    (hne1 : 6 * Kp / St ≠ 0) (hne2 : 6 * Kp ≠ 0) (eg : g = 1 - (1 - dl / dg) ^ 2)
    (eKp : Kp = (1 - g) * Dl + g * sg * Dg) (eSt : St = 1 - g + g * sg) :
    Kp / St * (St * C0) / L * (t - L ^ 2 / (6 * Kp / St)) = Kp * C0 / L * (t - St * L ^ 2 / (6 * Kp)) := by
  subst eSt eKp eg
  grind

end CopperPermeationThroughABarrierFilm
